import Mathlib

/-!
# Algebraic steps for the vibrational formation entropy of a point defect in germanium

In a harmonic crystal, a defect's vibrational formation entropy is the defect cell's entropy minus w times the perfect cell's. Here w = (nn+dd−1)/(nn−1) is the ratio of mode counts, nn counts perfect-cell atoms and dd added atoms.

Germanium is modelled as a diamond lattice with nearest-neighbour springs K; springs b·K join a vacancy's four neighbours pairwise. Each eigenvalue μ of the dimensionless stiffness matrix gives three modes, each with entropy k(1 − ln x + x²/24 − x⁴/960 + …). Here x² = (Θ/T)²μ/8, T is temperature and kΘ the highest phonon energy.

For an infinite crystal, these premises are taken as given. The vacancy changes the traces of the matrix and its square by 12b−8 and 48b²+72b−52, to which the weighting w adds 4 and 20. At low temperature, the formation entropy is 1−(3/2)(2t+1) times the Debye entropy per atom, with t = (4b−1)/(1+(4b−1)/3).
-/

open Real

namespace AlgebraicStepsForTheVibrationalFormation

/-- For positive nn ≠ 1 and added atoms (dd > 0), weighting the 3(nn−1) modes of the perfect cell by the mode ratio w rather than the atom ratio (nn+dd)/nn raises the weighted mode count by 3·dd/nn. -/
theorem mode_count_difference_between_mode_and_atom_ratios (nn dd : ℝ) (hnn : 0 < nn) (hdd : 0 < dd) (hne : nn - 1 ≠ 0) :
    3 * (nn - 1) * ((nn + dd - 1) / (nn - 1) - (nn + dd) / nn) = 3 * dd / nn := by
  field_simp
  ring

/-- For b > 0, the weighted trace difference 12b−8+4 multiplied by 3/(8·24), which is the coefficient of (Θ/T)² in the vacancy formation entropy in units of k, equals −(1−3b)/16. -/
theorem high_temperature_quadratic_coefficient (b : ℝ) (hb : 0 < b) :
    3 * (12 * b - 8 + 4) / (8 * 24) = (-(1 - 3 * b)) / 16 := by
  ring

/-- For b > 0, the weighted trace difference of the squared stiffness matrices, 48b²+72b−52+20, multiplied by −3/(64·960), which is the coefficient of (Θ/T)⁴ in the vacancy formation entropy in units of k, equals (4−9b−6b²)/2560. -/
theorem high_temperature_quartic_coefficient (b : ℝ) (hb : 0 < b) :
    (-3) * (48 * b ^ 2 + 72 * b - 52 + 20) / (64 * 960) = (4 - 9 * b - 6 * b ^ 2) / 2560 := by
  ring

/-- For b > 0, the factor 1−(3/2)(2t+1) that multiplies the Debye entropy per atom in the low-temperature vacancy formation entropy equals (4−19b)/(1+2b). -/
theorem low_temperature_debye_factor_closed_form (b : ℝ) (hb : 0 < b) (hne : 1 + (4 * b - 1) / 3 ≠ 0) :
    1 - 3 / 2 * (2 * (4 * b - 1) / (1 + (4 * b - 1) / 3) + 1) = (4 - 19 * b) / (1 + 2 * b) := by
  grind

end AlgebraicStepsForTheVibrationalFormation
